import Mathlib

/-!
# Bond polarity and effective charges of a zinc blende crystal in the bond orbital model

In a zinc blende crystal, each bond holds two electrons in the lower level of two coupled orthonormal sp³ hybrids; other couplings are dropped. The cation hybrid lies 2·V3 above the anion hybrid, independently of distortion. At bond length x their coupling is −V2/x², so V2 is the constant coefficient of an inverse-square law. V2, V3 and x are positive.

The bond polarity is apx = V3/√((V2/x²)² + V3²), written A when treated as a free variable. Each bond puts 1 − A electrons on the cation. Charges are in units of the elementary charge. The cation core carries 4 − Dz, where Dz is the anion's column number minus four. The static charge Z* is the cation's core charge minus its hybrid electrons. Kx = (8/3)·apx·(1 − apx²) is the electron-transfer term, by which the transverse charge exceeds Z*. The operation x·d/dx is the derivative with respect to ln x.
-/

open Real

namespace BondPolarityAndEffectiveChargesOf

/-- The derivative of the polarity with respect to the logarithm of the bond length is 2·apx·(1 − apx²). -/
theorem polarity_deriv_wrt_log_bond_length (V2 V3 x apx : ℝ) (hV2 : 0 < V2) (hV3 : 0 < V3) (hx : 0 < x)
    (eapx : apx = V3 / √((V2 / x ^ 2) ^ 2 + V3 ^ 2)) :
    x * deriv (fun x ↦ V3 / √((V2 / x ^ 2) ^ 2 + V3 ^ 2)) x = 2 * apx * (1 - apx ^ 2) := by
  subst eapx
  have hder : HasDerivAt (fun x ↦ V3 / √((V2 / x ^ 2) ^ 2 + V3 ^ 2)) _ x :=
    (hasDerivAt_const _ V3).fun_div (((((hasDerivAt_const _ V2).fun_div ((hasDerivAt_id' _).fun_pow 2) (by positivity)).fun_pow 2).add_const (V3 ^ 2)).sqrt (by positivity)) (by positivity)
  rw [hder.deriv]
  grind

/-- The cation core charge 4 − Dz, less 1 − A electrons from each of four bonds, equals 4A − Dz. -/
theorem static_charge_from_electron_count (A Dz : ℝ) (hA : 0 < A) :
    4 - Dz - 4 * (1 - A) = 4 * A - Dz := by
  ring

/-- The derivative of the static charge 4·apx − Dz with respect to the logarithm of the bond length is 3·Kx, three times the transfer term. -/
theorem static_charge_deriv_wrt_log_bond_length (V2 V3 x Dz apx Kx : ℝ) (hV2 : 0 < V2) (hV3 : 0 < V3) (hx : 0 < x)
    (eapx : apx = V3 / √((V2 / x ^ 2) ^ 2 + V3 ^ 2)) (eKx : Kx = 8 * apx * (1 - apx ^ 2) / 3) :
    x * deriv (fun x ↦ 4 * (V3 / √((V2 / x ^ 2) ^ 2 + V3 ^ 2)) - Dz) x = 3 * Kx := by
  subst eKx eapx
  have hder : HasDerivAt (fun x ↦ 4 * (V3 / √((V2 / x ^ 2) ^ 2 + V3 ^ 2)) - Dz) _ x :=
    (((hasDerivAt_const _ V3).fun_div (((((hasDerivAt_const _ V2).fun_div ((hasDerivAt_id' _).fun_pow 2) (by positivity)).fun_pow 2).add_const (V3 ^ 2)).sqrt (by positivity)) (by positivity)).const_mul 4).sub_const Dz
  rw [hder.deriv]
  grind

/-- The derivative of the transfer term Kx with respect to the logarithm of the bond length is 2·Kx·(1 − 3·apx²). -/
theorem transfer_term_deriv_wrt_log_bond_length (V2 V3 x apx Kx : ℝ) (hV2 : 0 < V2) (hV3 : 0 < V3) (hx : 0 < x)
    (eapx : apx = V3 / √((V2 / x ^ 2) ^ 2 + V3 ^ 2)) (eKx : Kx = 8 * apx * (1 - apx ^ 2) / 3) :
    x * deriv (fun x ↦ 8 * (V3 / √((V2 / x ^ 2) ^ 2 + V3 ^ 2)) * (1 - (V3 / √((V2 / x ^ 2) ^ 2 + V3 ^ 2)) ^ 2) / 3) x = 2 * Kx * (1 - 3 * apx ^ 2) := by
  subst eKx eapx
  have hder : HasDerivAt (fun x ↦ 8 * (V3 / √((V2 / x ^ 2) ^ 2 + V3 ^ 2)) * (1 - (V3 / √((V2 / x ^ 2) ^ 2 + V3 ^ 2)) ^ 2) / 3) _ x :=
    ((((hasDerivAt_const _ V3).fun_div (((((hasDerivAt_const _ V2).fun_div ((hasDerivAt_id' _).fun_pow 2) (by positivity)).fun_pow 2).add_const (V3 ^ 2)).sqrt (by positivity)) (by positivity)).const_mul 8).fun_mul ((((hasDerivAt_const _ V3).fun_div (((((hasDerivAt_const _ V2).fun_div ((hasDerivAt_id' _).fun_pow 2) (by positivity)).fun_pow 2).add_const (V3 ^ 2)).sqrt (by positivity)) (by positivity)).fun_pow 2).const_sub 1)).div_const 3
  rw [hder.deriv]
  grind

end BondPolarityAndEffectiveChargesOf
